import Mathlib

/-!
# Speed of a splitting front in a microcracked plane

A straight crack front runs in pure opening and plane strain along a hydrogen-implanted plane in an isotropic, linear elastic solid with Poisson ratio pr. For front speed v, x is the square of v divided by the shear wave speed, and kap is the square of the shear wave speed divided by the longitudinal one. The zero of the cubic x³ − 8x² + (24 − 16·kap)·x − 16(1 − kap) between 0 and 1 gives x at the Rayleigh speed cc.

Microcracks have already opened the area fraction th of the plane. Per unit area of the plane, gs is the quasi-static energy release rate and gcs the separation energy of intact material. The energy reaching the front is approximated as gs·(1 − v/cc), and the separation cost is (1 − th)·gcs.
-/

open Real

namespace SpeedOfASplittingFrontIn

/-- With the squared ratio of shear to longitudinal wave speed written as (1 − 2·pr)/(2(1 − pr)), twice the difference between 1 and this ratio equals 1/(1 − pr). -/
theorem wave_speed_ratio_poisson_identity (pr : ℝ) (hpr : 0 < pr) (hne : 2 * (1 - pr) ≠ 0) (hne1 : 1 - pr ≠ 0) :
    2 * (1 - (1 - 2 * pr) / (2 * (1 - pr))) = 1 / (1 - pr) := by
  field_simp
  ring

/-- The difference of squares 16(1 − x)(1 − kap·x) − (2 − x)⁴ equals −x times the cubic that determines the Rayleigh speed. -/
theorem rayleigh_difference_of_squares_factors (x kap : ℝ) (hx : 0 < x) (hkap : 0 < kap) :
    16 * (1 - x) * (1 - kap * x) - (2 - x) ^ 4 = (-x) * (x ^ 3 - 8 * x ^ 2 + (24 - 16 * kap) * x - 16 * (1 - kap)) := by
  ring

/-- At x = 1, where the front speed equals the shear wave speed, the Rayleigh cubic has the value 1 for every positive kap. -/
theorem rayleigh_cubic_at_shear_speed (kap : ℝ) (hkap : 0 < kap) :
    1 ^ 3 - 8 * 1 ^ 2 + (24 - 16 * kap) * 1 - 16 * (1 - kap) = 1 := by
  ring

/-- For the front speed cc·(1 − (1 − th)·gcs/gs), the approximated energy reaching the front equals the separation cost (1 − th)·gcs. -/
theorem front_speed_satisfies_energy_balance (th gs gcs cc : ℝ) (hth : 0 < th) (hgs : 0 < gs) (hgcs : 0 < gcs) (hcc : 0 < cc) :
    gs * (1 - cc * (1 - (1 - th) * gcs / gs) / cc) = (1 - th) * gcs := by
  field_simp
  ring

/-- The derivative of the front speed formula with respect to the opened area fraction th, at fixed gs, gcs and cc, is cc·gcs/gs. -/
theorem deriv_front_speed_wrt_opened_fraction (th gs gcs cc : ℝ) (hth : 0 < th) (hgs : 0 < gs) (hgcs : 0 < gcs) (hcc : 0 < cc) :
    deriv (fun th ↦ cc * (1 - (1 - th) * gcs / gs)) th = cc * gcs / gs := by
  have hder : HasDerivAt (fun th ↦ cc * (1 - (1 - th) * gcs / gs)) _ th :=
    (((((hasDerivAt_id' _).const_sub 1).mul_const gcs).div_const gs).const_sub 1).const_mul cc
  rw [hder.deriv]
  ring

end SpeedOfASplittingFrontIn
